import Mathlib

/-!
# Effect of a warm-up delay on the best depth and etch rate in cyclic GeO₂ etching

In each cycle of a plasma-thermal etch, GeO₂ is converted to a salt down to an oxide depth x, and heating then removes the salt. Conversion starts on bare oxide and takes the time (x² + AA·x)/BB, with constants AA and BB. Heating takes the time cc·x + d, where cc is the heating time per unit oxide depth at the full removal rate and d is a constant delay due to warm-up. Purging, cooling and switching take the fixed time t per cycle. The average etch rate is x divided by the total cycle time. It is greatest at the best depth √(BB·(t + d)), where it equals BB/(AA + BB·cc + 2√(BB·(t + d))).
-/

open Real

namespace EffectOfAWarmUpDelay

/-- At zero delay, the derivative of the best depth with respect to the delay d is the best depth without delay divided by 2t. -/
theorem deriv_best_depth_at_zero_delay (t BB : ℝ) (ht : 0 < t) (hBB : 0 < BB) :
    deriv (fun d ↦ √(BB * (t + d))) 0 = √(BB * t) / (2 * t) := by
  have hder : HasDerivAt (fun d ↦ √(BB * (t + d))) _ 0 :=
    (((hasDerivAt_id' _).const_add t).const_mul BB).sqrt (by positivity)
  rw [hder.deriv]
  grind

/-- At zero delay, the derivative of the greatest average etch rate with respect to the delay d is minus the square of the greatest rate without delay, divided by the best depth without delay. -/
theorem deriv_greatest_etch_rate_at_zero_delay (t AA BB cc : ℝ) (ht : 0 < t) (hAA : 0 < AA) (hBB : 0 < BB) (hcc : 0 < cc)
    (hne : AA + BB * cc + 2 * √(BB * (t + 0)) ≠ 0) :
    deriv (fun d ↦ BB / (AA + BB * cc + 2 * √(BB * (t + d)))) 0 = (-(BB / (AA + BB * cc + 2 * √(BB * t))) ^ 2) / √(BB * t) := by
  have hder : HasDerivAt (fun d ↦ BB / (AA + BB * cc + 2 * √(BB * (t + d)))) _ 0 :=
    (hasDerivAt_const _ BB).fun_div ((((((hasDerivAt_id' _).const_add t).const_mul BB).sqrt (by positivity)).const_mul 2).const_add (AA + BB * cc)) (by positivity)
  rw [hder.deriv]
  field_simp
  ring

end EffectOfAWarmUpDelay
